import Mathlib

/-!
# Reheating of a nanobeam mode and the error of its inferred bath temperature

A flexural mode of a silicon nitride nanobeam is a weakly damped harmonic oscillator, coupled to a bath without memory. After feedback cooling stops at time zero, the mode exchanges phonons with the bath. Here t is the time since then, G the energy decay rate, m the mean phonon number at time zero, and nb the bath's thermal (Bose) occupation at the mode frequency.

The bath temperature Tm = u·v/w is inferred from measured quantities, for k_B·Tm far above the phonon energy hf. Here u = hf/k_B is the phonon energy expressed as a temperature, v the rate at which the bath excites the mode out of its ground state, and w the energy decay rate (G above). Their standard errors su, sv and sw are independent and are carried through to first order.
-/

open Real

namespace ReheatingOfANanobeamModeAnd

/-- The mean phonon number nb − (nb − m)·exp(−G·t) changes at a rate equal to G times the difference between the bath occupation nb and its current value. -/
theorem phonon_number_satisfies_rate_equation (G nb m t : ℝ) (hG : 0 < G) (hnb : 0 < nb) (hm : 0 < m) (ht : 0 < t) :
    deriv (fun t ↦ nb - (nb - m) * exp ((-G) * t)) t = G * (nb - (nb - (nb - m) * exp ((-G) * t))) := by
  have hder : HasDerivAt (fun t ↦ nb - (nb - m) * exp ((-G) * t)) _ t :=
    (((hasDerivAt_id' _).const_mul (-G)).exp.const_mul (nb - m)).const_sub nb
  rw [hder.deriv]
  ring

/-- The squared standard error of the bath temperature, propagated to first order from independent errors of u, v and w, equals Tm² times the sum of the squared relative standard errors of these three quantities. -/
theorem bath_temperature_sq_error_eq_sq_temperature_mul_sum_sq_relative_errors (u v w su sv sw Tm : ℝ) (hu : 0 < u) (hv : 0 < v) (hw : 0 < w) (hsu : 0 < su)
    (hsv : 0 < sv) (hsw : 0 < sw) (eTm : Tm = u * v / w) :
    (deriv (fun u ↦ u * v / w) u * su) ^ 2 + (deriv (fun v ↦ u * v / w) v * sv) ^ 2 + (deriv (fun w ↦ u * v / w) w * sw) ^ 2 = Tm ^ 2 * ((su / u) ^ 2 + (sv / v) ^ 2 + (sw / w) ^ 2) := by
  subst eTm
  have hder1 : HasDerivAt (fun u ↦ u * v / w) _ u :=
    ((hasDerivAt_id' _).mul_const v).div_const w
  have hder2 : HasDerivAt (fun v ↦ u * v / w) _ v :=
    ((hasDerivAt_id' _).const_mul u).div_const w
  have hder3 : HasDerivAt (fun w ↦ u * v / w) _ w :=
    (hasDerivAt_const _ (u * v)).fun_div (hasDerivAt_id' _) (by positivity)
  rw [hder1.deriv, hder2.deriv, hder3.deriv]
  field_simp
  ring

end ReheatingOfANanobeamModeAnd
